import Mathlib

/-!
# Pressure shift of an F band: a spherical box in an elastic host

An F centre is modelled as an electron in an impenetrable sphere of radius Rs with absorption energy Es; at box radius r this energy is Es·Rs²/r². The host is isotropic and linearly elastic, with bulk modulus Ks and shear modulus Gs. The sphere's contents have bulk modulus Kis. The applied pressure ps is positive in compression; stress is positive in tension.

In the host, r is the distance from the centre and ug = As·r + Bs/r² is the radial displacement, with constant coefficients As and Bs. The dilatation is dil = d(ug)/dr + 2·ug/r, and Hooke's law gives the radial stress srr = (Ks − 2Gs/3)·dil + 2Gs·d(ug)/dr.

The factor fsym = (3Ks + 4Gs)/(3Kis + 4Gs), taken as given, is the sphere's local compressibility divided by the host's compressibility 1/Ks. dPs is the extra pressure on the wall when the electron is excited.
-/

open Real

namespace PressureShiftOfAnFBand

/-- For the uniform compression ug = −ps·r/(3Ks), the host's inward pressure −srr minus the counter-pressure Kis·ps/Ks of the equally compressed contents is ps·(1 − Kis/Ks). -/
theorem wall_force_imbalance_under_uniform_compression (r Ks Gs Kis ps : ℝ) (hr : 0 < r) (hKs : 0 < Ks) (hGs : 0 < Gs) (hKis : 0 < Kis)
    (hps : 0 < ps) :
    (-((Ks - 2 * Gs / 3) * (deriv (fun r ↦ (-ps) / (3 * Ks) * r + 0 / r ^ 2) r + 2 * ((-ps) / (3 * Ks) * r + 0 / r ^ 2) / r) + 2 * Gs * deriv (fun r ↦ (-ps) / (3 * Ks) * r + 0 / r ^ 2) r)) - Kis * ps / Ks = ps * (1 - Kis / Ks) := by
  have hder : HasDerivAt (fun r ↦ (-ps) / (3 * Ks) * r + 0 / r ^ 2) _ r :=
    ((hasDerivAt_id' _).const_mul ((-ps) / (3 * Ks))).fun_add ((hasDerivAt_const _ 0).fun_div ((hasDerivAt_id' _).fun_pow 2) (by positivity))
  rw [hder.deriv]
  field_simp
  ring

/-- The displacement As·r + Bs/r² has dilatation 3As at every r > 0, independent of Bs. -/
theorem dilatation_is_constant (r As Bs ug dil : ℝ) (hr : 0 < r) (eug : ug = As * r + Bs / r ^ 2)
    (edil : dil = deriv (fun r ↦ As * r + Bs / r ^ 2) r + 2 * ug / r) :
    dil = 3 * As := by
  subst edil eug
  have hder : HasDerivAt (fun r ↦ As * r + Bs / r ^ 2) _ r :=
    ((hasDerivAt_id' _).const_mul As).fun_add ((hasDerivAt_const _ Bs).fun_div ((hasDerivAt_id' _).fun_pow 2) (by positivity))
  rw [hder.deriv]
  field_simp
  ring

/-- For the displacement As·r + Bs/r², Hooke's law gives the radial stress 3Ks·As − 4Gs·Bs/r³. -/
theorem radial_stress_of_displacement_field (r Ks Gs As Bs ug dil srr : ℝ) (hr : 0 < r) (hKs : 0 < Ks) (hGs : 0 < Gs)
    (eug : ug = As * r + Bs / r ^ 2)
    (edil : dil = deriv (fun r ↦ As * r + Bs / r ^ 2) r + 2 * ug / r)
    (esrr : srr = (Ks - 2 * Gs / 3) * dil + 2 * Gs * deriv (fun r ↦ As * r + Bs / r ^ 2) r) :
    srr = 3 * Ks * As - 4 * Gs * Bs / r ^ 3 := by
  subst esrr edil eug
  have hder : HasDerivAt (fun r ↦ As * r + Bs / r ^ 2) _ r :=
    ((hasDerivAt_id' _).const_mul As).fun_add ((hasDerivAt_const _ Bs).fun_div ((hasDerivAt_id' _).fun_pow 2) (by positivity))
  rw [hder.deriv]
  field_simp
  ring

/-- Minus the derivative of the absorption energy with respect to the box radius at Rs, divided by the wall area 4πRs², equals dPs = 2Es/(3V), where V = 4πRs³/3 is the volume of the sphere. -/
theorem excitation_pressure_on_wall (Rs Es dPs : ℝ) (hRs : 0 < Rs) (hEs : 0 < Es)
    (edPs : dPs = 2 * Es / (3 * (4 * π * Rs ^ 3 / 3))) :
    -(deriv (fun r ↦ Es * Rs ^ 2 / r ^ 2) Rs / (4 * π * Rs ^ 2)) = dPs := by
  subst edPs
  have hder : HasDerivAt (fun r ↦ Es * Rs ^ 2 / r ^ 2) _ Rs :=
    (hasDerivAt_const _ (Es * Rs ^ 2)).fun_div ((hasDerivAt_id' _).fun_pow 2) (by positivity)
  rw [hder.deriv]
  field_simp
  ring

/-- The relative error 1/fsym − 1 of using the host's compressibility in place of the local one equals −3(Ks − Kis)/(3Ks + 4Gs). -/
theorem relative_error_of_using_host_compressibility (Ks Gs Kis fsym : ℝ) (hKs : 0 < Ks) (hGs : 0 < Gs) (hKis : 0 < Kis)
    (efsym : fsym = (3 * Ks + 4 * Gs) / (3 * Kis + 4 * Gs)) :
    1 / fsym - 1 = (-3) * (Ks - Kis) / (3 * Ks + 4 * Gs) := by
  subst efsym
  field_simp
  ring

end PressureShiftOfAnFBand
